import Mathlib

/-!
# Leakage and relaxation time in a ferroelectric–dielectric gate stack

A ferroelectric layer on the gate side and a dielectric layer on the channel side lie between two planes held at the same potential. Both layers are uniform and obey Ohm's law, and the remanent polarisation P is constant. P and the fields count positive from gate to channel.

The ferroelectric has thickness df, relative permittivity kf and conductivity sf; the dielectric has di, ki and si. The vacuum permittivity is e0. At time t, sigS is the free charge per area at the interface between the layers, with q0 its value at time zero, and EfS and EiS are the fields in the ferroelectric and the dielectric. The relaxation time of the stack is tauS = Ks / (sf·di + si·df), with the abbreviation Ks = e0·(kf·di + ki·df).
-/

open Real

namespace LeakageAndRelaxationTimeInA

/-- The time derivative of the exponentially relaxing interface charge equals the conduction current density in the ferroelectric minus that in the dielectric. -/
theorem interface_charge_rate_eq_net_conduction_current (P e0 kf ki df di sf si t q0 Ks tauS sigS EfS EiS : ℝ) (hP : 0 < P) (he0 : 0 < e0)
    (hkf : 0 < kf) (hki : 0 < ki) (hdf : 0 < df) (hdi : 0 < di) (hsf : 0 < sf) (hsi : 0 < si)
    (ht : 0 < t) (eKs : Ks = e0 * (kf * di + ki * df))
    (etauS : tauS = Ks / (sf * di + si * df))
    (esigS : sigS = (-P) + (P + q0) * exp ((-t) / tauS))
    (eEfS : EfS = (-(P + sigS)) * di / Ks) (eEiS : EiS = (P + sigS) * df / Ks) :
    deriv (fun t ↦ (-P) + (P + q0) * exp ((-t) / (e0 * (kf * di + ki * df) / (sf * di + si * df)))) t = sf * EfS - si * EiS := by
  subst eEiS eEfS esigS etauS eKs
  have hder : HasDerivAt (fun t ↦ (-P) + (P + q0) * exp ((-t) / (e0 * (kf * di + ki * df) / (sf * di + si * df)))) _ t :=
    (((hasDerivAt_id' _).fun_neg.div_const (e0 * (kf * di + ki * df) / (sf * di + si * df))).exp.const_mul (P + q0)).const_add (-P)
  rw [hder.deriv]
  field_simp
  ring

/-- The stated fields and interface charge satisfy Gauss's law at the interface: the displacement in the dielectric minus that in the ferroelectric, polarisation included, equals the free interface charge. -/
theorem gauss_law_at_interface (P e0 kf ki df di sf si t q0 Ks tauS sigS EfS EiS : ℝ) (hP : 0 < P) (he0 : 0 < e0)
    (hkf : 0 < kf) (hki : 0 < ki) (hdf : 0 < df) (hdi : 0 < di) (hsf : 0 < sf) (hsi : 0 < si)
    (ht : 0 < t) (eKs : Ks = e0 * (kf * di + ki * df))
    (etauS : tauS = Ks / (sf * di + si * df))
    (esigS : sigS = (-P) + (P + q0) * exp ((-t) / tauS))
    (eEfS : EfS = (-(P + sigS)) * di / Ks) (eEiS : EiS = (P + sigS) * df / Ks) :
    P + e0 * kf * EfS + sigS - e0 * ki * EiS = 0 := by
  subst eEiS eEfS esigS etauS eKs
  field_simp
  ring

/-- The relaxation time of the stack equals the sum of the two layer capacitances per area divided by the sum of the two layer conductances per area. -/
theorem relaxation_time_eq_capacitance_sum_div_conductance_sum (e0 kf ki df di sf si Ks tauS : ℝ) (he0 : 0 < e0) (hkf : 0 < kf) (hki : 0 < ki)
    (hdf : 0 < df) (hdi : 0 < di) (hsf : 0 < sf) (hsi : 0 < si)
    (eKs : Ks = e0 * (kf * di + ki * df)) (etauS : tauS = Ks / (sf * di + si * df)) :
    tauS = (e0 * kf / df + e0 * ki / di) / (sf / df + si / di) := by
  subst etauS eKs
  field_simp

/-- The relaxation time of the stack is the mean of the relaxation times of the two materials, weighted by the layer conductances per area. -/
theorem relaxation_time_eq_conductance_weighted_mean (e0 kf ki df di sf si Ks tauS : ℝ) (he0 : 0 < e0) (hkf : 0 < kf) (hki : 0 < ki)
    (hdf : 0 < df) (hdi : 0 < di) (hsf : 0 < sf) (hsi : 0 < si)
    (eKs : Ks = e0 * (kf * di + ki * df)) (etauS : tauS = Ks / (sf * di + si * df)) :
    tauS = (sf / df * (e0 * kf / sf) + si / di * (e0 * ki / si)) / (sf / df + si / di) := by
  subst etauS eKs
  field_simp

/-- For a dielectric of zero conductivity, the relaxation time of the stack is that of the ferroelectric material multiplied by 1 + ki·df / (kf·di). -/
theorem relaxation_time_with_insulating_dielectric (e0 kf ki df di sf : ℝ) (he0 : 0 < e0) (hkf : 0 < kf) (hki : 0 < ki) (hdf : 0 < df)
    (hdi : 0 < di) (hsf : 0 < sf) (hne : sf * di + 0 * df ≠ 0) :
    e0 * (kf * di + ki * df) / (sf * di + 0 * df) = e0 * kf / sf * (1 + ki * df / (kf * di)) := by
  field_simp
  ring

/-- The derivative of the relaxation time of the stack with respect to the dielectric thickness di is e0·df·(kf·si − ki·sf) / (sf·di + si·df)². -/
theorem deriv_relaxation_time_wrt_dielectric_thickness (e0 kf ki df di sf si : ℝ) (he0 : 0 < e0) (hkf : 0 < kf) (hki : 0 < ki) (hdf : 0 < df)
    (hdi : 0 < di) (hsf : 0 < sf) (hsi : 0 < si) :
    deriv (fun di ↦ e0 * (kf * di + ki * df) / (sf * di + si * df)) di = e0 * df * (kf * si - ki * sf) / (sf * di + si * df) ^ 2 := by
  have hder : HasDerivAt (fun di ↦ e0 * (kf * di + ki * df) / (sf * di + si * df)) _ di :=
    ((((hasDerivAt_id' _).const_mul kf).add_const (ki * df)).const_mul e0).fun_div (((hasDerivAt_id' _).const_mul sf).add_const (si * df)) (by positivity)
  rw [hder.deriv]
  ring

end LeakageAndRelaxationTimeInA
